import Mathlib

/-!
# Residual-gas concentration floor in secondary-ion mass spectrometry

In secondary-ion mass spectrometry, a beam erodes a solid at speed uz (or uaz, ubz) while residual gas deposits Gz atoms of an element per area and time; the true concentration is cz. The reading is sputtered flux divided by erosion speed, stationary at cz + Gz/uz; Gz/uz is the floor. tz is time, zz eroded depth.

One-layer model: a mixed layer holds Q atoms per area, initially Qz, and emits the flux uz·Q/lz, where lz is its thickness divided by the preferential-sputtering factor.

Site model: molecules, each containing nuz atoms of the element, impinge with flux Phz on nz sites per area. Empty sites capture them with probability sz; occupied sites reflect them. Here lz is the mean depth eroded during a molecule's stay, ustz = sz·Phz·lz/nz is the speed giving half coverage, and thz is the initial coverage.
-/

open Real

namespace ResidualGasConcentrationFloorInSecondary

/-- In the one-layer model, the amount Q = Qz·exp(−uz·tz/lz) + lz·(cz + Gz/uz)·(1 − exp(−uz·tz/lz)) satisfies the atom balance dQ/dtz = Gz + uz·cz − (uz/lz)·Q. -/
theorem layer_amount_solves_atom_balance (Gz uz lz cz Qz tz : ℝ) (hGz : 0 < Gz) (huz : 0 < uz) (hlz : 0 < lz) (hcz : 0 < cz)
    (hQz : 0 < Qz) (htz : 0 < tz) :
    deriv (fun tz ↦ Qz * exp ((-uz) * tz / lz) + lz * (cz + Gz / uz) * (1 - exp ((-uz) * tz / lz))) tz = Gz + uz * cz - uz / lz * (Qz * exp ((-uz) * tz / lz) + lz * (cz + Gz / uz) * (1 - exp ((-uz) * tz / lz))) := by
  have hder : HasDerivAt (fun tz ↦ Qz * exp ((-uz) * tz / lz) + lz * (cz + Gz / uz) * (1 - exp ((-uz) * tz / lz))) _ tz :=
    ((((hasDerivAt_id' _).const_mul (-uz)).div_const lz).exp.const_mul Qz).fun_add (((((hasDerivAt_id' _).const_mul (-uz)).div_const lz).exp.const_sub 1).const_mul (lz * (cz + Gz / uz)))
  rw [hder.deriv]
  field_simp
  ring

/-- The reading Q/lz of the one-layer model, taken at time zz/uz, equals the stationary value cz + Gz/uz plus the transient (Qz/lz − cz − Gz/uz)·exp(−zz/lz). -/
theorem layer_depth_profile_is_exponential (Gz uz lz cz Qz zz : ℝ) (hGz : 0 < Gz) (huz : 0 < uz) (hlz : 0 < lz) (hcz : 0 < cz)
    (hQz : 0 < Qz) (hzz : 0 < zz) :
    (Qz * exp ((-uz) * (zz / uz) / lz) + lz * (cz + Gz / uz) * (1 - exp ((-uz) * (zz / uz) / lz))) / lz = cz + Gz / uz + (Qz / lz - cz - Gz / uz) * exp ((-zz) / lz) := by
  field_simp
  ring

/-- The exponential depth profile equals the stationary value cz + Gz/uz minus the storage term dQ/dzz, where Q is lz times that profile. -/
theorem reading_eq_stationary_value_minus_storage_term (Gz uz lz cz Qz zz : ℝ) (hGz : 0 < Gz) (huz : 0 < uz) (hlz : 0 < lz) (hcz : 0 < cz)
    (hQz : 0 < Qz) (hzz : 0 < zz) :
    cz + Gz / uz - deriv (fun zz ↦ lz * (cz + Gz / uz + (Qz / lz - cz - Gz / uz) * exp ((-zz) / lz))) zz = cz + Gz / uz + (Qz / lz - cz - Gz / uz) * exp ((-zz) / lz) := by
  have hder : HasDerivAt (fun zz ↦ lz * (cz + Gz / uz + (Qz / lz - cz - Gz / uz) * exp ((-zz) / lz))) _ zz :=
    ((((hasDerivAt_id' _).fun_neg.div_const lz).exp.const_mul (Qz / lz - cz - Gz / uz)).const_add (cz + Gz / uz)).const_mul lz
  rw [hder.deriv]
  field_simp
  ring

/-- For the stationary readings c_a = cz + Gz/uaz and c_b = cz + Gz/ubz at two different erosion speeds, (ubz·c_b − uaz·c_a)/(ubz − uaz) equals the true concentration cz. -/
theorem true_concentration_from_two_speeds (Gz cz uaz ubz : ℝ) (hGz : 0 < Gz) (hcz : 0 < cz) (huaz : 0 < uaz) (hubz : 0 < ubz)
    (hne : ubz - uaz ≠ 0) :
    (ubz * (cz + Gz / ubz) - uaz * (cz + Gz / uaz)) / (ubz - uaz) = cz := by
  field_simp
  ring

/-- For the stationary readings c_a = cz + Gz/uaz and c_b = cz + Gz/ubz at two different erosion speeds, uaz·ubz·(c_a − c_b)/(ubz − uaz) equals the gas supply Gz. -/
theorem gas_supply_from_two_speeds (Gz cz uaz ubz : ℝ) (hGz : 0 < Gz) (hcz : 0 < cz) (huaz : 0 < uaz) (hubz : 0 < ubz)
    (hne : ubz - uaz ≠ 0) :
    uaz * ubz * (cz + Gz / uaz - (cz + Gz / ubz)) / (ubz - uaz) = Gz := by
  field_simp
  ring

/-- In the site model, the coverage θ that relaxes exponentially from thz to ustz/(uz + ustz) at the rate (uz + ustz)/lz satisfies dθ/dtz = (ustz/lz)·(1 − θ) − (uz/lz)·θ. -/
theorem coverage_relaxation_solves_site_balance (uz lz tz ustz thz : ℝ) (huz : 0 < uz) (hlz : 0 < lz) (htz : 0 < tz) (hustz : 0 < ustz)
    (hthz : 0 < thz) :
    deriv (fun tz ↦ ustz / (uz + ustz) + (thz - ustz / (uz + ustz)) * exp ((-(uz + ustz)) * tz / lz)) tz = ustz / lz * (1 - ustz / (uz + ustz) - (thz - ustz / (uz + ustz)) * exp ((-(uz + ustz)) * tz / lz)) - uz / lz * (ustz / (uz + ustz) + (thz - ustz / (uz + ustz)) * exp ((-(uz + ustz)) * tz / lz)) := by
  have hder : HasDerivAt (fun tz ↦ ustz / (uz + ustz) + (thz - ustz / (uz + ustz)) * exp ((-(uz + ustz)) * tz / lz)) _ tz :=
    ((((hasDerivAt_id' _).const_mul (-(uz + ustz))).div_const lz).exp.const_mul (thz - ustz / (uz + ustz))).const_add (ustz / (uz + ustz))
  rw [hder.deriv]
  field_simp
  ring

/-- With the stationary coverage θ = ustz/(uz + ustz), the floor nuz·nz·θ/lz of the site model equals nuz·sz·Phz/(uz + ustz). Here ustz is written out as sz·Phz·lz/nz. -/
theorem site_floor_from_stationary_coverage (uz lz nuz sz Phz nz : ℝ) (huz : 0 < uz) (hlz : 0 < lz) (hnuz : 0 < nuz) (hsz : 0 < sz)
    (hPhz : 0 < Phz) (hnz : 0 < nz) :
    nuz * nz * (sz * Phz * lz / nz / (uz + sz * Phz * lz / nz)) / lz = nuz * sz * Phz / (uz + sz * Phz * lz / nz) := by
  field_simp

/-- The general floor nuz·s·Phz/uz, with the stationary incorporation probability s = sz·(1 − ustz/(uz + ustz)), equals the site-model floor nuz·sz·Phz/(uz + ustz). -/
theorem site_floor_from_incorporation_probability (uz nuz sz Phz ustz : ℝ) (huz : 0 < uz) (hnuz : 0 < nuz) (hsz : 0 < sz) (hPhz : 0 < Phz)
    (hustz : 0 < ustz) :
    nuz * sz * (1 - ustz / (uz + ustz)) * Phz / uz = nuz * sz * Phz / (uz + ustz) := by
  field_simp
  ring

/-- The logarithmic slope of the site-model floor with respect to the erosion speed, uz times the uz-derivative of its logarithm, is −uz/(uz + ustz). -/
theorem site_floor_logarithmic_slope (uz nuz sz Phz ustz : ℝ) (huz : 0 < uz) (hnuz : 0 < nuz) (hsz : 0 < sz) (hPhz : 0 < Phz)
    (hustz : 0 < ustz) :
    uz * deriv (fun uz ↦ log (nuz * sz * Phz / (uz + ustz))) uz = (-uz) / (uz + ustz) := by
  have hder : HasDerivAt (fun uz ↦ log (nuz * sz * Phz / (uz + ustz))) _ uz :=
    ((hasDerivAt_const _ (nuz * sz * Phz)).fun_div ((hasDerivAt_id' _).add_const ustz) (by positivity)).log (by positivity)
  rw [hder.deriv]
  field_simp
  ring

/-- The site-model floor lies below the constant-probability value nuz·sz·Phz/uz by the fraction ustz/(uz + ustz), which is the stationary coverage. -/
theorem floor_reduction_eq_stationary_coverage (uz nuz sz Phz ustz : ℝ) (huz : 0 < uz) (hnuz : 0 < nuz) (hsz : 0 < sz) (hPhz : 0 < Phz)
    (hustz : 0 < ustz) :
    1 - nuz * sz * Phz / (uz + ustz) / (nuz * sz * Phz / uz) = ustz / (uz + ustz) := by
  field_simp
  ring

end ResidualGasConcentrationFloorInSecondary
